import Mathlib

/-!
# Steady-state drive curve for radiation-pressure bistability

A constantly driven optical mode is coupled by radiation pressure to a linear mechanical mode. Both are described by steady mean amplitudes, and radiation pressure is the only source of a light-dependent frequency shift. The photon number is n, kap is the full energy decay rate of the cavity, and sh is the downward shift of the cavity's angular resonance frequency per photon. D is the laser's angular frequency minus that of the cavity resonance without light force. The drive, meaning the squared modulus of the drive amplitude, is n·(kap²/4 + (D + sh·n)²).

For the folds, where the slope of the drive in n vanishes, q = −D and r = √(D² − 3kap²/4), so kap²/4 = (q² − r²)/3. At D = −kap, v = sh·n/kap is the scaled photon number and pv is the drive times sh/kap³.
-/

open Real

namespace SteadyStateDriveCurveForRadiation

/-- At fixed detuning, the derivative of the drive with respect to the photon number is 3sh²n² + 4D·sh·n + D² + kap²/4. -/
theorem deriv_drive_wrt_photon_number (kap sh n D : ℝ) (hkap : 0 < kap) (hsh : 0 < sh) (hn : 0 < n) :
    deriv (fun n ↦ n * (kap ^ 2 / 4 + (D + sh * n) ^ 2)) n = 3 * sh ^ 2 * n ^ 2 + 4 * D * sh * n + D ^ 2 + kap ^ 2 / 4 := by
  have hder : HasDerivAt (fun n ↦ n * (kap ^ 2 / 4 + (D + sh * n) ^ 2)) _ n :=
    (hasDerivAt_id' _).fun_mul (((((hasDerivAt_id' _).const_mul sh).const_add D).fun_pow 2).const_add (kap ^ 2 / 4))
  rw [hder.deriv]
  ring

/-- The drive at the fold n = (2q − r)/(3sh) exceeds the drive at the fold n = (2q + r)/(3sh) by 4r³/(27sh). -/
theorem drive_difference_between_folds (sh q r : ℝ) (hsh : 0 < sh) (hq : 0 < q) (hr : 0 < r) :
    (2 * q - r) / (3 * sh) * ((q ^ 2 - r ^ 2) / 3 + (sh * ((2 * q - r) / (3 * sh)) - q) ^ 2) - (2 * q + r) / (3 * sh) * ((q ^ 2 - r ^ 2) / 3 + (sh * ((2 * q + r) / (3 * sh)) - q) ^ 2) = 4 * r ^ 3 / (27 * sh) := by
  field_simp
  ring

/-- At the detuning D = −√3·kap/2, the drive minus kap³/(3√3·sh) equals sh² times the cube of n − kap/(√3·sh). -/
theorem drive_offset_is_cubic_at_critical_detuning (kap sh n : ℝ) (hkap : 0 < kap) (hsh : 0 < sh) (hn : 0 < n) :
    n * (kap ^ 2 / 4 + ((-√3) * kap / 2 + sh * n) ^ 2) - kap ^ 3 / (3 * √3 * sh) = sh ^ 2 * (n - kap / (√3 * sh)) ^ 3 := by
  grind

/-- At D = −kap, the scaled drive minus 1/4, its value at the fold v = 1/2, equals (v − 1/2)²(v − 1). -/
theorem scaled_drive_sub_upper_fold_value_factorization (v pv : ℝ) (hv : 0 < v) (epv : pv = v * (1 / 4 + (v - 1) ^ 2)) :
    pv - 1 / 4 = (v - 1 / 2) ^ 2 * (v - 1) := by
  subst epv
  ring

/-- At D = −kap, the scaled drive minus 25/108, its value at the fold v = 5/6, equals (v − 5/6)²(v − 1/3). -/
theorem scaled_drive_sub_lower_fold_value_factorization (v pv : ℝ) (hv : 0 < v) (epv : pv = v * (1 / 4 + (v - 1) ^ 2)) :
    pv - 5 / 6 * (5 / 18) = (v - 5 / 6) ^ 2 * (v - 1 / 3) := by
  subst epv
  ring

end SteadyStateDriveCurveForRadiation
